import Mathlib

/-!
# Molten metal entering an evacuated via: wall shear stress and a step toward bounding the growth exponent

An incompressible Newtonian melt of density ρ and dynamic viscosity mu enters an evacuated cylindrical via of radius Rv under constant net driving pressure. Wall friction is taken from developed laminar flow without slip: at distance r from the axis the velocity is G(Rv² − r²)/(4 mu), where G is the pressure drop per unit length. The mean speed is U = G Rv²/(8 mu).

The scaled time is s = at, with t the time since entry and a = 8 mu/(ρ Rv²). Balancing inertia, drag and driving pressure makes the squared filling depth x² proportional to s − 1 + exp(−s). The local growth exponent n = d(ln x)/d(ln t) is below 1 exactly when the auxiliary function g(s) = s − 2 + (s + 2)exp(−s) is positive. The theorems prove two calculus steps of this derivation.
-/

open Real

namespace MoltenMetalEnteringAnEvacuatedVia

/-- For positive Rv, G and mu, the wall shear stress of the parabolic velocity profile, −mu times its radial derivative at r = Rv, equals 4 mu U/Rv, where U = G Rv²/(8 mu). -/
theorem wall_shear_stress_in_terms_of_mean_speed (Rv G mu : ℝ) (hRv : 0 < Rv) (hG : 0 < G) (hmu : 0 < mu) :
    (-mu) * deriv (fun r ↦ G * (Rv ^ 2 - r ^ 2) / (4 * mu)) Rv = 4 * mu * (G * Rv ^ 2 / (8 * mu)) / Rv := by
  have hder : HasDerivAt (fun r ↦ G * (Rv ^ 2 - r ^ 2) / (4 * mu)) _ Rv :=
    ((((hasDerivAt_id' _).fun_pow 2).const_sub (Rv ^ 2)).const_mul G).div_const (4 * mu)
  rw [hder.deriv]
  field_simp
  ring

/-- At every scaled time s > 0, the auxiliary function g(s) = s − 2 + (s + 2)exp(−s) has the derivative 1 − (1 + s)exp(−s) with respect to s. -/
theorem deriv_of_growth_exponent_auxiliary_function (s : ℝ) (hs : 0 < s) :
    deriv (fun s ↦ s - 2 + (s + 2) * exp (-s)) s = 1 - (1 + s) * exp (-s) := by
  have hder : HasDerivAt (fun s ↦ s - 2 + (s + 2) * exp (-s)) _ s :=
    ((hasDerivAt_id' _).sub_const 2).fun_add (((hasDerivAt_id' _).add_const 2).fun_mul (hasDerivAt_id' _).fun_neg.exp)
  rw [hder.deriv]
  ring

end MoltenMetalEnteringAnEvacuatedVia
